import Mathlib

/-!
# Conductance ratio and spin polarisation of a ferromagnet–superconductor contact

A ballistic contact joins a ferromagnet to a singlet superconductor at zero temperature, with the bias below the gap. Every open channel transmits fully when the superconductor is in its normal state. Nu and Nd are the numbers of open channels for majority and minority spin. The conductance is taken to be (e²/h)(Nu + Nd) in the normal state and (4e²/h)Nd in the superconducting state, where e is the elementary charge and h is Planck's constant. The channel polarisation is (Nu − Nd)/(Nu + Nd).

The ferromagnet has three-dimensional parabolic bands of equal mass, with Fermi wave vectors k1 for majority and k2 for minority spin. The channel numbers are proportional to k1² and k2², the densities of states at the Fermi level to k1 and k2. PDs = (k1 − k2)/(k1 + k2) is the polarisation of the density of states.
-/

open Real

namespace ConductanceRatioAndSpinPolarisationOf

/-- The ratio of superconducting to normal-state conductance, 4Nd/(Nu + Nd), equals twice the difference between one and the channel polarisation. -/
theorem conductance_ratio_eq_two_mul_one_sub_channel_polarisation (Nd Nu : ℝ) (hNd : 0 < Nd) (hNu : 0 < Nu) :
    4 * Nd / (Nu + Nd) = 2 * (1 - (Nu - Nd) / (Nu + Nd)) := by
  field_simp
  ring

/-- The channel polarisation, written with the Fermi wave vectors as (k1² − k2²)/(k1² + k2²), equals 2·PDs/(1 + PDs²), where PDs is the polarisation of the density of states. -/
theorem channel_polarisation_from_density_of_states_polarisation (k1 k2 PDs : ℝ) (hk1 : 0 < k1) (hk2 : 0 < k2) (hne : 1 + PDs ^ 2 ≠ 0)
    (ePDs : PDs = (k1 - k2) / (k1 + k2)) :
    (k1 ^ 2 - k2 ^ 2) / (k1 ^ 2 + k2 ^ 2) = 2 * PDs / (1 + PDs ^ 2) := by
  subst ePDs
  field_simp
  ring

end ConductanceRatioAndSpinPolarisationOf
